import Mathlib

/-!
# Lateral interactions in a dilute adsorbed gas: pressure and heat of adsorption

A classical ideal gas is adsorbed at low coverage on a smooth, rigid surface. The adsorbed molecules are treated as a two-dimensional gas whose spreading pressure, divided by kT, is g + b2·g². Here g is the coverage (surface excess in molecules per area) and b2 is the second virial coefficient, an area. The thermal energy kT is called tau.

For the heat of adsorption, the molecules interact through a square well: the pair potential is infinite at in-plane distances below s1, equals −y between s1 and l1·s1, and is zero beyond. So s1 is the hard-core diameter, l1 the ratio of the outer radius of the well to s1, and y the well depth, independent of temperature. The second virial coefficient is then π·s1²/2·(1 − (l1² − 1)·(exp(y/tau) − 1)). The isosteric heat is per molecule and positive when adsorption releases heat.
-/

open Real

namespace LateralInteractionsInADiluteAdsorbed

/-- The coverage times the derivative of ln g + 2·b2·g with respect to coverage equals the derivative of the spreading pressure over kT. Here ln g + 2·b2·g is the logarithm of the gas pressure up to a term independent of coverage. -/
theorem virial_isotherm_satisfies_gibbs_adsorption_equation (g b2 : ℝ) (hg : 0 < g) (hb2 : 0 < b2) :
    g * deriv (fun g ↦ log g + 2 * b2 * g) g = deriv (fun g ↦ g + b2 * g ^ 2) g := by
  have hder1 : HasDerivAt (fun g ↦ log g + 2 * b2 * g) _ g :=
    ((hasDerivAt_id' _).log (by positivity)).fun_add ((hasDerivAt_id' _).const_mul (2 * b2))
  have hder2 : HasDerivAt (fun g ↦ g + b2 * g ^ 2) _ g :=
    (hasDerivAt_id' _).fun_add (((hasDerivAt_id' _).fun_pow 2).const_mul b2)
  rw [hder1.deriv, hder2.deriv]
  field_simp
  ring

/-- For the square well, tau² times the derivative with respect to tau of twice the coverage times the second virial coefficient equals g·π·s1²·(l1² − 1)·y·exp(y/tau). This is the lateral contribution to the isosteric heat at fixed coverage. -/
theorem square_well_lateral_heat_of_adsorption (tau g s1 l1 y : ℝ) (htau : 0 < tau) (hg : 0 < g) (hs1 : 0 < s1) (hl1 : 0 < l1)
    (hy : 0 < y) :
    tau ^ 2 * deriv (fun tau ↦ 2 * g * π * s1 ^ 2 / 2 * (1 - (l1 ^ 2 - 1) * (exp (y / tau) - 1))) tau = g * π * s1 ^ 2 * (l1 ^ 2 - 1) * y * exp (y / tau) := by
  have hder : HasDerivAt (fun tau ↦ 2 * g * π * s1 ^ 2 / 2 * (1 - (l1 ^ 2 - 1) * (exp (y / tau) - 1))) _ tau :=
    (((((hasDerivAt_const _ y).fun_div (hasDerivAt_id' _) (by positivity)).exp.sub_const 1).const_mul (l1 ^ 2 - 1)).const_sub 1).const_mul (2 * g * π * s1 ^ 2 / 2)
  rw [hder.deriv]
  field_simp
  ring

end LateralInteractionsInADiluteAdsorbed
